import Mathlib

/-!
# Peak temperature of stress voiding in a metal line

A metal line is free of stress at the absolute temperature u and is held at a lower absolute temperature t. Its tensile stress is taken as proportional to u − t, and its voiding rate as a constant times (u − t)^m · exp(−b/t). Here m is the stress exponent and b is the activation energy divided by Boltzmann's constant. The rate has its maximum over t at the peak temperature ts. The dimensionless parameter ep is m·u/b, and s is a reference temperature with which t is compared.
-/

open Real

namespace PeakTemperatureOfStressVoidingIn

/-- Two closed forms for the ratio of the peak temperature to the stress-free temperature, written in terms of ep, are equal. -/
theorem reduced_peak_temperature_forms_eq (ep : ℝ) (hep : 0 < ep) :
    (√(1 + 4 * ep) - 1) / (2 * ep) = 2 / (1 + √(1 + 4 * ep)) := by
  grind

/-- The expression used as an upper bound on the logarithm of the rate at t relative to the rate at s is written as a single fraction. Its numerator contains the factors s − t and t − b(u − s)/(m s). -/
theorem log_rate_ratio_bound_factored (t u s m b : ℝ) (ht : 0 < t) (hu : 0 < u) (hs : 0 < s) (hm : 0 < m) (hb : 0 < b)
    (hne : u - s ≠ 0) (hne1 : t * (u - s) ≠ 0) :
    (s - t) * (m / (u - s) - b / (t * s)) = m * (s - t) * (t - b * (u - s) / (m * s)) / (t * (u - s)) := by
  field_simp

/-- With m and b fixed, the derivative of the closed-form peak temperature with respect to the stress-free temperature u is b/(b + 2 m ts). -/
theorem deriv_peak_temperature_wrt_stress_free_temperature (u m b ts : ℝ) (hu : 0 < u) (hm : 0 < m) (hb : 0 < b) (hne : b + 2 * m * ts ≠ 0)
    (ets : ts = (√(b ^ 2 + 4 * m * b * u) - b) / (2 * m)) :
    deriv (fun u ↦ (√(b ^ 2 + 4 * m * b * u) - b) / (2 * m)) u = b / (b + 2 * m * ts) := by
  subst ets
  have hder : HasDerivAt (fun u ↦ (√(b ^ 2 + 4 * m * b * u) - b) / (2 * m)) _ u :=
    (((((hasDerivAt_id' _).const_mul (4 * m * b)).const_add (b ^ 2)).sqrt (by positivity)).sub_const b).div_const (2 * m)
  rw [hder.deriv]
  field_simp
  ring

end PeakTemperatureOfStressVoidingIn
